import Mathlib

/-!
# Salt flux and solvent motion in a lithium gel electrolyte

A gel of a fully dissociated lithium salt and a neutral solvent lies between two lithium electrodes. Transport is one-dimensional, along x, and follows the Stefan–Maxwell drag law. The partial molar volumes Vs of the salt and Vz of the solvent are constant. Each ion has concentration cc, the solvent cz0.

Cation, anion and solvent have velocities vp, vm and vz; mup and mum are the x-derivatives of the electrochemical potentials of cation and anion. The drag coefficients are Kp (cation–solvent), Km (anion–solvent) and Kx (cation–anion).

In the frame of the electrode surfaces, vsol is the solvent velocity and Nan the anion flux. Further, g is the x-derivative of cc, j the current density divided by the Faraday constant, tp the cation transference number relative to the solvent, D the salt diffusion coefficient, and chis = 1 − d ln cz0/d ln cc.
-/

open Real

namespace SaltFluxAndSolventMotionIn

/-- By the drag law, the anion flux cc·vm is the flux carried along with the solvent, minus a term proportional to the gradient of the salt's chemical potential, mup + mum, and minus the fraction Kp/(Kp + Km) of cc·(vp − vm). -/
theorem anion_flux_from_drag_law (Kp Km Kx cc vp vm vz mum mup : ℝ) (hKp : 0 < Kp) (hKm : 0 < Km) (hKx : 0 < Kx)
    (hcc : 0 < cc) (hvp : 0 < vp) (hvm : 0 < vm) (hvz : 0 < vz)
    (emum : mum = (Km * (vz - vm) + Kx * (vp - vm)) / cc)
    (emup : mup = (Kp * (vz - vp) + Kx * (vm - vp)) / cc) :
    cc * vm = cc * vz - cc ^ 2 * (mup + mum) / (Kp + Km) - Kp / (Kp + Km) * cc * (vp - vm) := by
  subst emup emum
  field_simp
  ring

/-- If salt and solvent together fill the volume, chis equals 1/(1 − cc·Vs), the inverse of the solvent's volume fraction. -/
theorem chis_eq_inverse_solvent_volume_fraction (cc Vs Vz cz0 chis : ℝ) (hcc : 0 < cc) (hVs : 0 < Vs) (hVz : 0 < Vz) (hne : cz0 ≠ 0)
    (hne1 : 1 - cc * Vs ≠ 0) (ecz0 : cz0 = (1 - cc * Vs) / Vz)
    (echis : chis = 1 - cc / cz0 * deriv (fun cc ↦ (1 - cc * Vs) / Vz) cc) :
    chis = 1 / (1 - cc * Vs) := by
  subst echis ecz0
  have hder : HasDerivAt (fun cc ↦ (1 - cc * Vs) / Vz) _ cc :=
    (((hasDerivAt_id' _).mul_const Vs).const_sub 1).div_const Vz
  rw [hder.deriv]
  field_simp
  ring

/-- When the solvent moves at the velocity Vs·(D·chis·g + (1 − tp)·j), the volume fluxes of solvent and salt add up to zero. -/
theorem volume_flux_eq_zero (cc Vs Vz D g j tp cz0 chis vsol Nan : ℝ) (hcc : 0 < cc) (hVs : 0 < Vs) (hVz : 0 < Vz)
    (hD : 0 < D) (hg : 0 < g) (hj : 0 < j) (htp : 0 < tp) (hne : cz0 ≠ 0)
    (ecz0 : cz0 = (1 - cc * Vs) / Vz)
    (echis : chis = 1 - cc / cz0 * deriv (fun cc ↦ (1 - cc * Vs) / Vz) cc)
    (evsol : vsol = Vs * (D * chis * g + (1 - tp) * j))
    (eNan : Nan = cc * vsol - D * chis * g - (1 - tp) * j) :
    Vz * cz0 * vsol + Vs * Nan = 0 := by
  subst eNan evsol echis ecz0
  have hder : HasDerivAt (fun cc ↦ (1 - cc * Vs) / Vz) _ cc :=
    (((hasDerivAt_id' _).mul_const Vs).const_sub 1).div_const Vz
  rw [hder.deriv]
  field_simp
  ring

/-- When the solvent moves at the velocity Vs·(D·chis·g + (1 − tp)·j), the anion flux is −D·g − (1 − tp)·j/chis. -/
theorem anion_flux_with_moving_solvent (cc Vs Vz D g j tp cz0 chis vsol Nan : ℝ) (hcc : 0 < cc) (hVs : 0 < Vs) (hVz : 0 < Vz)
    (hD : 0 < D) (hg : 0 < g) (hj : 0 < j) (htp : 0 < tp) (hne : cz0 ≠ 0) (hne1 : chis ≠ 0)
    (ecz0 : cz0 = (1 - cc * Vs) / Vz)
    (echis : chis = 1 - cc / cz0 * deriv (fun cc ↦ (1 - cc * Vs) / Vz) cc)
    (evsol : vsol = Vs * (D * chis * g + (1 - tp) * j))
    (eNan : Nan = cc * vsol - D * chis * g - (1 - tp) * j) :
    Nan = (-D) * g - (1 - tp) * j / chis := by
  subst eNan evsol echis ecz0
  have hder : HasDerivAt (fun cc ↦ (1 - cc * Vs) / Vz) _ cc :=
    (((hasDerivAt_id' _).mul_const Vs).const_sub 1).div_const Vz
  rw [hder.deriv]
  grind

/-- When both ions move at the same velocity, so that no current flows, the gradient of the cation's electrochemical potential is the fraction Kp/(Kp + Km) of the gradient of the salt's chemical potential. -/
theorem cation_potential_gradient_at_zero_current (Kp Km Kx cc vm vz : ℝ) (hKp : 0 < Kp) (hKm : 0 < Km) (hKx : 0 < Kx) (hcc : 0 < cc)
    (hvm : 0 < vm) (hvz : 0 < vz) :
    (Kp * (vz - vm) + Kx * (vm - vm)) / cc = Kp / (Kp + Km) * ((Kp * (vz - vm) + Kx * (vm - vm)) / cc + (Km * (vz - vm) + Kx * (vm - vm)) / cc) := by
  field_simp
  ring

end SaltFluxAndSolventMotionIn
